import Mathlib

/-!
# Landé interval rule and the outermost levels of an LS term

In a free atom or ion, the spin–orbit interaction splits an isolated term with orbital and spin quantum numbers L and S into levels of total angular momentum J = |L − S|, …, L + S. To first order it acts within the term as A L·S, with angular momenta in units of ħ and A the term's spin–orbit coupling constant, an energy. The shift of level J from the unperturbed term energy is then

E_J = (A/2)[J(J+1) − L(L+1) − S(S+1)].

The theorems take this formula as given and are algebraic identities in real variables. In them p = max(L, S), q = min(L, S), k = J − p, and EJ is the shift E_J. They are stated for p > 0, q > 0 and A > 0 (a normal multiplet).
-/

open Real

namespace LandIntervalRuleAndTheOutermost

/-- The shifts of the adjacent levels J and J − 1 differ by E_J − E_(J−1) = AJ. -/
theorem lande_interval_rule (J p q A EJ : ℝ) (hJ : 0 < J) (hp : 0 < p) (hq : 0 < q) (hA : 0 < A)
    (eEJ : EJ = A / 2 * (J * (J + 1) - p * (p + 1) - q * (q + 1))) :
    EJ - A / 2 * ((J - 1) * (J - 1 + 1) - p * (p + 1) - q * (q + 1)) = A * J := by
  subst eEJ
  ring

/-- For J = p + k, the level shift equals (A/2)[(2p + 1)k + k² − q(q + 1)]. -/
theorem level_shift_in_terms_of_offset_k (p q A k : ℝ) (hp : 0 < p) (hq : 0 < q) (hA : 0 < A) :
    A / 2 * ((p + k) * (p + k + 1) - p * (p + 1) - q * (q + 1)) = A / 2 * ((2 * p + 1) * k + k ^ 2 - q * (q + 1)) := by
  ring

/-- The level with J = p + q = L + S is shifted by Apq, that is, by ALS. -/
theorem shift_of_highest_j_level (p q A : ℝ) (hp : 0 < p) (hq : 0 < q) (hA : 0 < A) :
    A / 2 * ((p + q) * (p + q + 1) - p * (p + 1) - q * (q + 1)) = A * p * q := by
  ring

/-- The level with J = p − q = |L − S| is shifted by −Aq(p + 1). -/
theorem shift_of_lowest_j_level (p q A : ℝ) (hp : 0 < p) (hq : 0 < q) (hA : 0 < A) :
    A / 2 * ((p - q) * (p - q + 1) - p * (p + 1) - q * (q + 1)) = (-A) * q * (p + 1) := by
  ring

end LandIntervalRuleAndTheOutermost
